import Mathlib

/-!
# Slope attenuation in regressing optical depth readings on a noisy reference

An optical tool measuring trench depths is matched to an atomic force microscope (AFM). For a trench of true depth t, the reference value, the mean of two AFM readings, is x = t + δ. The optical reading is y = a + bt + ε, with intercept a and true slope b. The depth t and the zero-mean errors δ and ε are independent and Gaussian, with standard deviations s, u and v respectively. The theorems take s, u, v and b as positive.

For a trial slope g, the variance of y − gx is (b − g)²s² + g²u² + v². The variance of x is V = s² + u², and λ = s²/(s² + u²) is the attenuation factor. The scatter of y about the true line has variance q² = v² + b²u²; about the population regression line it has variance w² = v² + b²λu².
-/

open Real

namespace SlopeAttenuationInRegressingOpticalDepth

/-- The derivative of the residual variance (b − g)²s² + g²u² + v² with respect to the trial slope g vanishes at the attenuated slope g = bλ = bs²/(s² + u²). -/
theorem residual_variance_stationary_at_attenuated_slope (s u v b : ℝ) (hs : 0 < s) (hu : 0 < u) (hv : 0 < v) (hb : 0 < b) :
    deriv (fun g ↦ (b - g) ^ 2 * s ^ 2 + g ^ 2 * u ^ 2 + v ^ 2) (b * s ^ 2 / (s ^ 2 + u ^ 2)) = 0 := by
  have hder : HasDerivAt (fun g ↦ (b - g) ^ 2 * s ^ 2 + g ^ 2 * u ^ 2 + v ^ 2) _ (b * s ^ 2 / (s ^ 2 + u ^ 2)) :=
    (((((hasDerivAt_id' _).const_sub b).fun_pow 2).mul_const (s ^ 2)).fun_add (((hasDerivAt_id' _).fun_pow 2).mul_const (u ^ 2))).add_const (v ^ 2)
  rw [hder.deriv]
  field_simp
  ring

/-- The variance q² about the true line and the variance w² about the regression line satisfy Vq² + b²u⁴ = Vw² + 2b²u⁴, where V is the variance of the reference value. -/
theorem scatter_about_true_line_in_terms_of_regression_scatter (s u v b : ℝ) (hs : 0 < s) (hu : 0 < u) (hv : 0 < v) (hb : 0 < b) :
    (s ^ 2 + u ^ 2) * (v ^ 2 + b ^ 2 * u ^ 2) + b ^ 2 * u ^ 4 = (s ^ 2 + u ^ 2) * (v ^ 2 + b ^ 2 * u ^ 2 * s ^ 2 / (s ^ 2 + u ^ 2)) + 2 * b ^ 2 * u ^ 4 := by
  field_simp
  ring

end SlopeAttenuationInRegressingOpticalDepth
